import Mathlib

/-!
# Mirror Parameters and Mode Degeneracy of a Two-Mirror Optical Cavity

Two ideal spherical mirrors face each other across an evacuated gap and hold paraxial Hermite-Gauss modes. The mirrors sit at the axial positions z1 < z2, measured from the beam waist, and b is the Rayleigh length. The wavefront curvature z/(z² + b²) matches the mirrors, so 1/R₁ = −z1/(z1² + b²) and 1/R₂ = z2/(z2² + b²), with radii positive for mirrors concave towards the gap. Each mirror has the parameter gᵢ = 1 − (z2 − z1)/Rᵢ. For equal mirrors, d is their spacing and r1 their common radius of curvature. Reflection phases add up to a multiple of 2π, so the resonance frequencies, in units of c/(2 × mirror spacing), are q + (n + 1)p/s. Here q is the axial mode number, n the sum of the two transverse mode indices, and p/s the Gouy phase between the mirrors divided by π.
-/

open Real

namespace MirrorParametersAndModeDegeneracyOf

/-- With its curvature matched to the wavefront at z1, the first mirror has the parameter g₁ = (b² + z1·z2)/(z1² + b²). -/
theorem g_parameter_of_first_mirror (b z1 z2 : ℝ) (hb : 0 < b) (hne : z1 ^ 2 + b ^ 2 ≠ 0) :
    1 + (z2 - z1) * z1 / (z1 ^ 2 + b ^ 2) = (b ^ 2 + z1 * z2) / (z1 ^ 2 + b ^ 2) := by
  field_simp
  ring

/-- With its curvature matched to the wavefront at z2, the second mirror has the parameter g₂ = (b² + z1·z2)/(z2² + b²). -/
theorem g_parameter_of_second_mirror (b z1 z2 : ℝ) (hb : 0 < b) (hne : z2 ^ 2 + b ^ 2 ≠ 0) :
    1 - (z2 - z1) * z2 / (z2 ^ 2 + b ^ 2) = (b ^ 2 + z1 * z2) / (z2 ^ 2 + b ^ 2) := by
  field_simp
  ring

/-- If the squared Rayleigh length is d(2·r1 − d)/4, the wavefront curvature at the distance d/2 from the waist equals the mirror curvature 1/r1. -/
theorem symmetric_cavity_wavefront_matches_mirror (d r1 : ℝ) (hd : 0 < d) (hr1 : 0 < r1) (hne : (d / 2) ^ 2 + d * (2 * r1 - d) / 4 ≠ 0) :
    d / 2 / ((d / 2) ^ 2 + d * (2 * r1 - d) / 4) = 1 / r1 := by
  grind

/-- Raising the transverse index sum n by s and lowering the axial mode number q by p leaves the resonance frequency unchanged when the Gouy phase between the mirrors is π·p/s. -/
theorem frequency_unchanged_by_compensating_mode_shift (q n p s : ℝ) (hq : 0 < q) (hn : 0 < n) (hp : 0 < p) (hs : 0 < s) :
    q - p + (n + s + 1) * p / s = q + (n + 1) * p / s := by
  field_simp
  ring

end MirrorParametersAndModeDegeneracyOf
